import Mathlib

/-!
# Kirkwood and Unsöld bounds on the polarisability of confined electrons

A system of nn nonrelativistic electrons of mass mm, with nondegenerate ground state ψ₀, is placed in a uniform field Ff; units have ħ = e = 1. The sum Z of the electron coordinates along the field has ground-state mean zero and variance ss. Excited level n carries weight |⟨n|Z|0⟩|²/ss.

The following physics is taken as given. The static polarisability α lies between Kirkwood's lower bound 4·mm·ss²/nn and Unsöld's upper bound 2·ss/E₁, where E₁ is the lowest dipole-allowed excitation energy. The trial function (1 + lam·Z)ψ₀ has second-order energy shift lam²·nn/(2·mm) + 2·lam·Ff·ss. In a harmonic well of angular frequency om, ss = nn/(2·mm·om), E₁ = om and α = nn/(mm·om²).

For three levels, ea, eb, ec are excitation energies with weights pa, pb, 1−pa−pb. For two levels, pa instead weights the level at r·E₁, and 1−pa the level at E₁.
-/

open Real

namespace KirkwoodAndUnsLdBoundsOn

/-- For three levels, the weighted mean of the excitation energy times the weighted mean of its inverse, minus 1, equals the sum over the three pairs of levels of pᵢpⱼ(Eᵢ − Eⱼ)²/(EᵢEⱼ), where pᵢ are the weights and Eᵢ the energies. -/
theorem three_level_mean_energy_times_mean_inverse_sub_one_eq_pair_sum (pa pb ea eb ec : ℝ) (hpa : 0 < pa) (hpb : 0 < pb) (hea : 0 < ea) (heb : 0 < eb)
    (hec : 0 < ec) :
    (pa * ea + pb * eb + (1 - pa - pb) * ec) * (pa / ea + pb / eb + (1 - pa - pb) / ec) - 1 = pa * pb * (ea - eb) ^ 2 / (ea * eb) + pa * (1 - pa - pb) * (ea - ec) ^ 2 / (ea * ec) + pb * (1 - pa - pb) * (eb - ec) ^ 2 / (eb * ec) := by
  field_simp
  ring

/-- At lam = −2·mm·Ff·ss/nn, the derivative with respect to lam of the quadratic term lam²·nn/(2·mm) of the trial energy shift is −2·Ff·ss, the negative of the coefficient of lam in the field term. -/
theorem trial_shift_quadratic_term_slope_opposes_field_term (mm nn ss Ff : ℝ) (hmm : 0 < mm) (hnn : 0 < nn) (hss : 0 < ss) (hFf : 0 < Ff) :
    deriv (fun lam ↦ lam ^ 2 * nn / (2 * mm)) ((-2) * mm * Ff * ss / nn) = (-2) * Ff * ss := by
  have hder : HasDerivAt (fun lam ↦ lam ^ 2 * nn / (2 * mm)) _ ((-2) * mm * Ff * ss / nn) :=
    (((hasDerivAt_id' _).fun_pow 2).mul_const nn).div_const (2 * mm)
  rw [hder.deriv]
  grind

/-- At lam = −2·mm·Ff·ss/nn, the trial energy shift equals −Ff²/2 times Kirkwood's expression 4·mm·ss²/nn. -/
theorem trial_shift_value_gives_kirkwood_expression (mm nn ss Ff : ℝ) (hmm : 0 < mm) (hnn : 0 < nn) (hss : 0 < ss) (hFf : 0 < Ff) :
    ((-2) * mm * Ff * ss / nn) ^ 2 * nn / (2 * mm) + 2 * ((-2) * mm * Ff * ss / nn) * Ff * ss = (-(4 * mm * ss ^ 2 / nn)) * Ff ^ 2 / 2 := by
  field_simp
  ring

/-- With the harmonic-well variance ss = nn/(2·mm·om), Kirkwood's expression 4·mm·ss²/nn equals the oscillator polarisability nn/(mm·om²). -/
theorem kirkwood_bound_eq_oscillator_polarisability (mm om nn : ℝ) (hmm : 0 < mm) (hom : 0 < om) (hnn : 0 < nn) :
    4 * mm * (nn / (2 * mm * om)) ^ 2 / nn = nn / (mm * om ^ 2) := by
  field_simp
  ring

/-- With the harmonic-well variance ss = nn/(2·mm·om) and excitation energy E₁ = om, Unsöld's expression 2·ss/E₁ equals the oscillator polarisability nn/(mm·om²). -/
theorem unsold_bound_eq_oscillator_polarisability (mm om nn : ℝ) (hmm : 0 < mm) (hom : 0 < om) (hnn : 0 < nn) :
    2 * (nn / (2 * mm * om)) / om = nn / (mm * om ^ 2) := by
  ring

/-- For weight 1 − pa at E₁ and weight pa at r·E₁, the mean inverse excitation energy times the mean excitation energy, that is, the ratio of the arithmetic to the harmonic mean, equals 1 + pa·(1 − pa)·(r − 1)²/r. -/
theorem two_level_ratio_of_arithmetic_to_harmonic_mean_energy (r pa : ℝ) (hr : 0 < r) (hpa : 0 < pa) :
    (1 - pa + pa / r) * (1 - pa + pa * r) = 1 + pa * (1 - pa) * (r - 1) ^ 2 / r := by
  field_simp
  ring

end KirkwoodAndUnsLdBoundsOn
